import Mathlib

/-!
# Stiffness identities for the curvature of a bilayer beam

A narrow beam consists of two bonded, linearly elastic layers of equal width, with Young's moduli Y1, Y2, thicknesses t1, t2 (all positive) and total thickness ht = t1 + t2. Layer 1 occupies −t1 < z < 0 and layer 2 occupies 0 < z < t2. Cross-sections stay plane, strains are small, and no load acts except at the clamp. With Y(z) the local modulus, the stiffnesses per unit width are:

Ast = ∫Y dz = Y1·t1 + Y2·t2 (stretching),
Bst = ∫Y·z dz = (Y2·t2² − Y1·t1²)/2 (stretching–bending coupling),
Dst = ∫Y·z² dz = (Y1·t1³ + Y2·t2³)/3 (bending about the interface).

If layer 2's uniform stress-free strain exceeds layer 1's by e, force and moment balance give the curvature κ through (Ast·Dst − Bst²)·κ = ½·Y2·t2·(Ast·t2 − 2·Bst)·e. The theorems are algebraic identities for the two brackets in this equation.
-/

open Real

namespace StiffnessIdentitiesForTheCurvatureOf

/-- The combination Ast·t2 − 2·Bst of the stretching and coupling stiffnesses equals Y1·t1·ht, the stretching stiffness of layer 1 times the total thickness. -/
theorem mismatch_bracket_eq_layer1_stiffness_mul_total_thickness (Y1 Y2 t1 t2 Ast Bst ht : ℝ) (hY1 : 0 < Y1) (hY2 : 0 < Y2) (ht1 : 0 < t1) (ht2 : 0 < t2)
    (eAst : Ast = Y1 * t1 + Y2 * t2) (eBst : Bst = (Y2 * t2 ^ 2 - Y1 * t1 ^ 2) / 2)
    (eht : ht = t1 + t2) :
    Ast * t2 - 2 * Bst = Y1 * t1 * ht := by
  subst eht eBst eAst
  ring

/-- Twelve times the stiffness determinant Ast·Dst − Bst², expanded in the moduli and thicknesses of the layers, equals Y1²·t1⁴ + Y2²·t2⁴ + Y1·Y2·t1·t2·(4·t1² + 6·t1·t2 + 4·t2²). -/
theorem stiffness_determinant_expanded (Y1 Y2 t1 t2 Ast Bst Dst : ℝ) (hY1 : 0 < Y1) (hY2 : 0 < Y2) (ht1 : 0 < t1) (ht2 : 0 < t2)
    (eAst : Ast = Y1 * t1 + Y2 * t2) (eBst : Bst = (Y2 * t2 ^ 2 - Y1 * t1 ^ 2) / 2)
    (eDst : Dst = (Y1 * t1 ^ 3 + Y2 * t2 ^ 3) / 3) :
    12 * (Ast * Dst - Bst ^ 2) = Y1 ^ 2 * t1 ^ 4 + Y2 ^ 2 * t2 ^ 4 + Y1 * Y2 * t1 * t2 * (4 * t1 ^ 2 + 6 * t1 * t2 + 4 * t2 ^ 2) := by
  subst eDst eBst eAst
  ring

/-- Twelve times the stiffness determinant Ast·Dst − Bst² equals the square (Y2·t2² − Y1·t1²)² plus 4·Y1·Y2·t1·t2·ht², where ht is the total thickness. -/
theorem stiffness_determinant_eq_square_add_product (Y1 Y2 t1 t2 Ast Bst Dst ht : ℝ) (hY1 : 0 < Y1) (hY2 : 0 < Y2) (ht1 : 0 < t1)
    (ht2 : 0 < t2) (eAst : Ast = Y1 * t1 + Y2 * t2)
    (eBst : Bst = (Y2 * t2 ^ 2 - Y1 * t1 ^ 2) / 2)
    (eDst : Dst = (Y1 * t1 ^ 3 + Y2 * t2 ^ 3) / 3) (eht : ht = t1 + t2) :
    12 * (Ast * Dst - Bst ^ 2) = (Y2 * t2 ^ 2 - Y1 * t1 ^ 2) ^ 2 + 4 * Y1 * Y2 * t1 * t2 * ht ^ 2 := by
  subst eht eDst eBst eAst
  ring

end StiffnessIdentitiesForTheCurvatureOf
